import Mathlib

/-!
# Self-cut-off of the isolation cell in a boosted NAND string

A floating NAND string is boosted by ramping its word lines. An isolation cell between the erased and programmed areas keeps its gate voltage Ds above its zero-bias threshold. Assume a uniformly doped body, gradual channel, sharp threshold and conserved inversion charge. At channel potential V, this cell's sheet charge is proportional to Ds−f(V), where f(V) = V+gs·(√(ps+V)−√ps), until cut-off at f(V) = Ds. Here gs is the body factor and ps the surface potential at inversion onset for V = 0.

The string has nn cells; the erased area has ne, including the selected one. The selected and pass word lines rise by dss and dps respectively. In the electrostatic theorems, x = V and us = √(ps+V). In the last theorem, x is f at the precharge potential, and y and us are the mean gate swings of the string and the erased area respectively.
-/

open Real

namespace SelfCutOffOfTheIsolation

/-- Completing the square in us = √(ps + V) turns f(V) − Ds, which vanishes at cut-off, into (us + gs/2)² − (√ps + gs/2)² − Ds. -/
theorem cutoff_equation_complete_square (gs ps Ds us : ℝ) (hgs : 0 < gs) (hps : 0 < ps) (hDs : 0 < Ds) (hus : 0 < us) :
    us ^ 2 - ps + gs * (us - √ps) - Ds = (us + gs / 2) ^ 2 - (√ps + gs / 2) ^ 2 - Ds := by
  grind

/-- At a positive channel potential x, the loss of gate overdrive f(x), body effect included, has derivative 1 + gs/(2√(ps + x)) with respect to x. -/
theorem slope_of_overdrive_loss (x gs ps : ℝ) (hx : 0 < x) (hgs : 0 < gs) (hps : 0 < ps) :
    deriv (fun x ↦ x + gs * (√(ps + x) - √ps)) x = 1 + gs / (2 * √(ps + x)) := by
  have hder : HasDerivAt (fun x ↦ x + gs * (√(ps + x) - √ps)) _ x :=
    (hasDerivAt_id' _).fun_add (((((hasDerivAt_id' _).const_add ps).sqrt (by positivity)).sub_const (√ps)).const_mul gs)
  rw [hder.deriv]
  ring

/-- With u = −gs/2 + √((√ps + gs/2)² + Ds), the cut-off potential u² − ps has derivative 1/(1 + gs/(2u)) with respect to the overdrive Ds > 0. The denominators are assumed nonzero. -/
theorem cutoff_potential_deriv_overdrive (gs ps Ds : ℝ) (hgs : 0 < gs) (hps : 0 < ps) (hDs : 0 < Ds)
    (hne : 1 + gs / (2 * ((-gs) / 2 + √((√ps + gs / 2) ^ 2 + Ds))) ≠ 0)
    (hne1 : 2 * ((-gs) / 2 + √((√ps + gs / 2) ^ 2 + Ds)) ≠ 0) :
    deriv (fun Ds ↦ ((-gs) / 2 + √((√ps + gs / 2) ^ 2 + Ds)) ^ 2 - ps) Ds = 1 / (1 + gs / (2 * ((-gs) / 2 + √((√ps + gs / 2) ^ 2 + Ds)))) := by
  have hder : HasDerivAt (fun Ds ↦ ((-gs) / 2 + √((√ps + gs / 2) ^ 2 + Ds)) ^ 2 - ps) _ Ds :=
    (((((hasDerivAt_id' _).const_add ((√ps + gs / 2) ^ 2)).sqrt (by positivity)).const_add ((-gs) / 2)).fun_pow 2).sub_const ps
  rw [hder.deriv]
  grind

/-- With nn − 2 gates rising by dps, the selected gate rising by dss and the isolation gate fixed, the mean gate swing of the whole string equals dps + (dss − 2·dps)/nn. -/
theorem mean_gate_swing_of_string (dps dss nn : ℝ) (hdps : 0 < dps) (hdss : 0 < dss) (hnn : 0 < nn) :
    ((nn - 2) * dps + dss) / nn = dps + (dss - 2 * dps) / nn := by
  field_simp
  ring

/-- With ne − 1 gates rising by dps and the selected gate rising by dss, the mean gate swing of the erased area equals dps + (dss − dps)/ne. -/
theorem mean_gate_swing_of_erased_area (dps dss ne : ℝ) (hdps : 0 < dps) (hdss : 0 < dss) (hne : 0 < ne) :
    ((ne - 1) * dps + dss) / ne = dps + (dss - dps) / ne := by
  field_simp
  ring

/-- The expression Ds + (1 − (Ds − x)/y)·us, which is f at the erased area's final potential when cut-off occurs at the fraction (Ds − x)/y of the ramp, has derivative 1 − us/y with respect to Ds at fixed x, y and us. -/
theorem erased_area_final_f_deriv_overdrive (x y Ds us : ℝ) (hx : 0 < x) (hy : 0 < y) (hDs : 0 < Ds) (hus : 0 < us) :
    deriv (fun Ds ↦ Ds + (1 - (Ds - x) / y) * us) Ds = 1 - us / y := by
  have hder : HasDerivAt (fun Ds ↦ Ds + (1 - (Ds - x) / y) * us) _ Ds :=
    (hasDerivAt_id' _).fun_add (((((hasDerivAt_id' _).sub_const x).div_const y).const_sub 1).mul_const us)
  rw [hder.deriv]
  ring

end SelfCutOffOfTheIsolation
